import Mathlib

/-!
# Effective pair potentials for three-body forces: inverse-temperature derivatives and Axilrod–Teller–Muto algebra

A classical fluid has pair potential u₂ and three-body energy u₃. To first order, effective pair corrections are proportional to w(r₁₂)=∫u₃e₁₃e₂₃dr₃, where eᵢⱼ are pair Boltzmann factors.

In the first two theorems, b=1/(k_BT) is the inverse temperature, Jp>0 a pair energy, and e2=exp(−b·Jp). Il=2·e2³ and Kl=Jp·Il are single-configuration stand-ins for I=∫e₁₂w dr₂ and K=∫e₁₂u₂w dr₂: all three pair energies equal Jp, and a constant weight 2 replaces u₃ and the integrations.

The others concern hard spheres of diameter σ, modelling methane, with Axilrod–Teller–Muto energy u₃=(ν/σ⁹)·phi of strength ν. The distances r₁₂, r₁₃, r₂₃, divided by σ, are x, p, q. It is taken as given that, for x≥1, the reduced integral W=σ⁶w/ν equals π[H(max(1,x−1))−H(x+1)]/(4x⁶), where

H(s) = s³/3 − (x²+3)s + (x²−1)(x²+3)/s − (x²−1)³/(3s³).

W1 and W2 are the closed forms of W for 1≤x≤2 and x≥2, respectively.
-/

open Real

namespace EffectivePairPotentialsForThreeBody

/-- For a single configuration whose three pair energies all equal Jp, the derivative of Il = 2·exp(−b·Jp)³ with respect to the inverse temperature b is −3·Kl. -/
theorem inverse_temperature_derivative_of_three_boltzmann_factors (b Jp e2 Il Kl : ℝ) (hb : 0 < b) (hJp : 0 < Jp) (ee2 : e2 = exp ((-b) * Jp))
    (eIl : Il = 2 * e2 ^ 3) (eKl : Kl = Jp * Il) :
    deriv (fun b ↦ 2 * (exp ((-b) * Jp)) ^ 3) b = (-3) * Kl := by
  subst eKl eIl ee2
  have hder : HasDerivAt (fun b ↦ 2 * (exp ((-b) * Jp)) ^ 3) _ b :=
    (((hasDerivAt_id' _).fun_neg.mul_const Jp).exp.fun_pow 3).const_mul 2
  rw [hder.deriv]
  ring

/-- For the same configuration, differentiating only two of the three Boltzmann factors in Il with respect to the inverse temperature b gives −2·Kl. -/
theorem inverse_temperature_derivative_of_two_boltzmann_factors (b Jp e2 Il Kl : ℝ) (hb : 0 < b) (hJp : 0 < Jp) (ee2 : e2 = exp ((-b) * Jp))
    (eIl : Il = 2 * e2 ^ 3) (eKl : Kl = Jp * Il) :
    2 * e2 * deriv (fun b ↦ (exp ((-b) * Jp)) ^ 2) b = (-2) * Kl := by
  subst eKl eIl ee2
  have hder : HasDerivAt (fun b ↦ (exp ((-b) * Jp)) ^ 2) _ b :=
    ((hasDerivAt_id' _).fun_neg.mul_const Jp).exp.fun_pow 2
  rw [hder.deriv]
  ring

/-- The reduced triple-dipole energy phi, written in the three reduced distances, equals (1 + 3 cos θ₁ cos θ₂ cos θ₃)/(x·p·q)³, where each cosine of an interior angle stands for its law-of-cosines expression in x, p and q. -/
theorem triple_dipole_distance_form_eq_cosine_form (x p q phi : ℝ) (hx : 0 < x) (hp : 0 < p) (hq : 0 < q)
    (ephi : phi = 1 / (x * p * q) ^ 3 + 3 * (x ^ 2 + p ^ 2 - q ^ 2) * (x ^ 2 + q ^ 2 - p ^ 2) * (p ^ 2 + q ^ 2 - x ^ 2) / (8 * (x * p * q) ^ 5)) :
    phi = (1 + 3 * ((x ^ 2 + p ^ 2 - q ^ 2) / (2 * x * p)) * ((x ^ 2 + q ^ 2 - p ^ 2) / (2 * x * q)) * ((p ^ 2 + q ^ 2 - x ^ 2) / (2 * p * q))) / (x * p * q) ^ 3 := by
  subst ephi
  ring

/-- For x > 0, the function H at the upper limit s = x + 1 has the value −16/3. -/
theorem antiderivative_at_upper_limit (x : ℝ) (hx : 0 < x) :
    (x + 1) ^ 3 / 3 - (x ^ 2 + 3) * (x + 1) + (x ^ 2 - 1) * (x ^ 2 + 3) / (x + 1) - (x ^ 2 - 1) ^ 3 / (3 * (x + 1) ^ 3) = (-16) / 3 := by
  field_simp
  ring

/-- For x > 0 and x ≠ 1, the function H at s = x − 1 has the value 16/3. -/
theorem antiderivative_at_lower_limit_x_sub_one (x : ℝ) (hx : 0 < x) (hne : x - 1 ≠ 0) (hne1 : 3 * (x - 1) ^ 3 ≠ 0) :
    (x - 1) ^ 3 / 3 - (x ^ 2 + 3) * (x - 1) + (x ^ 2 - 1) * (x ^ 2 + 3) / (x - 1) - (x ^ 2 - 1) ^ 3 / (3 * (x - 1) ^ 3) = 16 / 3 := by
  field_simp
  ring

/-- At the contact distance s = 1, the function H has the value 2x⁴ − x⁶/3 − 16/3. -/
theorem antiderivative_at_contact (x : ℝ) (hx : 0 < x) :
    1 ^ 3 / 3 - (x ^ 2 + 3) * 1 + (x ^ 2 - 1) * (x ^ 2 + 3) / 1 - (x ^ 2 - 1) ^ 3 / (3 * 1 ^ 3) = 2 * x ^ 4 - x ^ 6 / 3 - 16 / 3 := by
  ring

/-- For x > 0, the expression π[H(1) − H(x+1)]/(4x⁶) equals W1 = π(6 − x²)/(12x²). -/
theorem near_branch_closed_form (x W1 : ℝ) (hx : 0 < x) (eW1 : W1 = π * (6 - x ^ 2) / (12 * x ^ 2)) :
    π * (1 ^ 3 / 3 - (x ^ 2 + 3) * 1 + (x ^ 2 - 1) * (x ^ 2 + 3) / 1 - (x ^ 2 - 1) ^ 3 / (3 * 1 ^ 3) - ((x + 1) ^ 3 / 3 - (x ^ 2 + 3) * (x + 1) + (x ^ 2 - 1) * (x ^ 2 + 3) / (x + 1) - (x ^ 2 - 1) ^ 3 / (3 * (x + 1) ^ 3))) / (4 * x ^ 6) = W1 := by
  subst eW1
  field_simp
  ring

/-- For x > 0 and x ≠ 1, the expression π[H(x−1) − H(x+1)]/(4x⁶) equals W2 = 8π/(3x⁶). -/
theorem far_branch_closed_form (x W2 : ℝ) (hx : 0 < x) (hne : x - 1 ≠ 0) (hne1 : 3 * (x - 1) ^ 3 ≠ 0)
    (eW2 : W2 = 8 * π / (3 * x ^ 6)) :
    π * ((x - 1) ^ 3 / 3 - (x ^ 2 + 3) * (x - 1) + (x ^ 2 - 1) * (x ^ 2 + 3) / (x - 1) - (x ^ 2 - 1) ^ 3 / (3 * (x - 1) ^ 3) - ((x + 1) ^ 3 / 3 - (x ^ 2 + 3) * (x + 1) + (x ^ 2 - 1) * (x ^ 2 + 3) / (x + 1) - (x ^ 2 - 1) ^ 3 / (3 * (x + 1) ^ 3))) / (4 * x ^ 6) = W2 := by
  subst eW2
  field_simp
  ring

end EffectivePairPotentialsForThreeBody
